import Mathlib

/-!
# Spin-transfer switching of a perpendicular macrospin: effective potential, thermal spread and torque asymmetry

A tunnel junction's free layer is modelled as one rigid spin with perpendicular easy axis and barrier E_b, at zero field, with Gilbert damping and spin-transfer torque. At constant torque efficiency, its polar angle th obeys d(th)/dx = (j − cos th) sin th, where j is current over instability current and x is time over relaxation time.

For isotropic white thermal noise, w = E_b/(k_B·T), var is the mean square angle ⟨th²⟩ at small angles, and a = j − 1 is the relative excess current.

In the last theorem, a is instead the asymmetry (below 1) of the efficiency η_q/(1 + a cos th), with th = 0 parallel to the reference layer. In units of the instability current at constant efficiency η_q, the antiparallel state becomes unstable at current magnitude 1 − a; for a > 1/2, reversal requires exceeding 1/(4a).
-/

open Real

namespace SpinTransferSwitchingOfAPerpendicular

/-- For positive angle th and reduced current j, the effective potential in units of E_b, sin²th + 2j cos th, has derivative −2(j − cos th) sin th with respect to th. This is −2 times the angular drift. -/
theorem effective_potential_angle_derivative (th j : ℝ) (hth : 0 < th) (hj : 0 < j) :
    deriv (fun th ↦ (sin th) ^ 2 + 2 * j * cos th) th = (-2) * (j - cos th) * sin th := by
  have hder : HasDerivAt (fun th ↦ (sin th) ^ 2 + 2 * j * cos th) _ th :=
    ((hasDerivAt_id' _).sin.fun_pow 2).fun_add ((hasDerivAt_id' _).cos.const_mul (2 * j))
  rw [hder.deriv]
  ring

/-- Above threshold (a = j − 1 > 0) and for positive w and x, the mean square angle var = ((1 + 1/a) exp(2ax) − 1/a)/w satisfies the small-angle drift and diffusion equation d(var)/dx = 2a·var + 2/w. -/
theorem mean_square_angle_solves_drift_diffusion_equation (w a x var : ℝ) (hw : 0 < w) (ha : 0 < a) (hx : 0 < x)
    (evar : var = ((1 + 1 / a) * exp (2 * a * x) - 1 / a) / w) :
    deriv (fun x ↦ ((1 + 1 / a) * exp (2 * a * x) - 1 / a) / w) x = 2 * a * var + 2 / w := by
  subst evar
  have hder : HasDerivAt (fun x ↦ ((1 + 1 / a) * exp (2 * a * x) - 1 / a) / w) _ x :=
    ((((hasDerivAt_id' _).const_mul (2 * a)).exp.const_mul (1 + 1 / a)).sub_const (1 / a)).div_const w
  rw [hder.deriv]
  field_simp
  ring

/-- For torque asymmetry a > 0, the difference 1/(4a) − (1 − a) equals (1 − 2a)²/(4a). For 1/2 < a < 1, this is the gap between the reduced reversal and instability currents of the antiparallel state. -/
theorem gap_between_reversal_and_instability_currents (a : ℝ) (ha : 0 < a) :
    1 / (4 * a) - (1 - a) = (1 - 2 * a) ^ 2 / (4 * a) := by
  field_simp
  ring

end SpinTransferSwitchingOfAPerpendicular
